import Mathlib

/-!
# Moments of the two sharp edges that make up a grey pixel in maskless writing

A maskless writer exposes square pixels of pitch d. To place a straight edge a fraction g of the way across a pixel, it gives that whole pixel the fraction g of the full dose, with full exposure on one side and none on the other. Positions are measured from the ideal edge, in units of d, increasing towards the unexposed side. The grey pattern is then the sum of two sharp edges: one of weight 1 − g at position −g, and one of weight g at position 1 − g. The n-th moment of these positions is (1 − g)(−g)ⁿ + g(1 − g)ⁿ. When doses add linearly and the spot is Gaussian, these moments enter the Taylor expansion of the delivered dose about the ideal edge profile. The theorems evaluate the second and third moments, with the grey level g assumed positive.
-/

open Real

namespace MomentsOfTheTwoSharpEdges

/-- For a grey level g > 0, the positions −g and 1 − g of the two sharp edges, weighted by 1 − g and g, have the second moment g(1 − g). -/
theorem second_moment_of_grey_edge (g : ℝ) (hg : 0 < g) :
    (1 - g) * (-g) ^ 2 + g * (1 - g) ^ 2 = g * (1 - g) := by
  ring

/-- For a grey level g > 0, the positions −g and 1 − g of the two sharp edges, weighted by 1 − g and g, have the third moment g(1 − g)(1 − 2g). -/
theorem third_moment_of_grey_edge (g : ℝ) (hg : 0 < g) :
    (1 - g) * (-g) ^ 3 + g * (1 - g) ^ 3 = g * (1 - g) * (1 - 2 * g) := by
  ring

end MomentsOfTheTwoSharpEdges
